import Mathlib

/-!
# Lattice mode coupled to conduction and valence electrons in slow exchange

A lattice mode with coordinate u couples to conduction and valence electrons, each population having a Fermi distribution f(ε) with its own chemical potential at a common fixed temperature. Na (conduction) and Nb (valence) are the thermally averaged densities of states, −Σ ∂f/∂ε over the population's levels ε. gc and gv are the derivatives of the respective chemical potentials with respect to u at fixed electron numbers.

Conserving both populations adds Na·gc² + Nb·gv² to the force constant at fixed chemical potentials. Complete equilibration between them subtracts Nr·D², where Nr = Na·Nb/(Na + Nb) and D = gc − gv.

With a transfer rate proportional to the difference of the chemical potentials, motion proportional to exp(z·t) in time t obeys a cubic equation in z. Its roots are written −Ga and −ga ± i·w: Ga is the baseline's decay rate, ga the oscillation's damping rate, and w its angular frequency.
-/

open Real

namespace LatticeModeCoupledToConductionAnd

/-- For positive Na and Nb, the force-constant contribution Na·gc² + Nb·gv² of two separately conserved populations, minus the exchange term Nr·D², equals (Na·gc + Nb·gv)²/(Na + Nb), the contribution for a single chemical potential. -/
theorem two_population_stiffness_minus_exchange_term (gc gv Na Nb : ℝ) (hNa : 0 < Na) (hNb : 0 < Nb) :
    Na * gc ^ 2 + Nb * gv ^ 2 - Na * Nb / (Na + Nb) * (gc - gv) ^ 2 = (Na * gc + Nb * gv) ^ 2 / (Na + Nb) := by
  field_simp
  ring

/-- For real z and positive Ga, ga and w, the cubic (z + Ga)·((z + ga)² + w²) expands with coefficient Ga + 2·ga for z², coefficient w² + ga² + 2·ga·Ga for z, and constant term Ga·(w² + ga²). -/
theorem cubic_coefficients_from_decay_rates_and_frequency (z w Ga ga : ℝ) (hw : 0 < w) (hGa : 0 < Ga) (hga : 0 < ga) :
    (z + Ga) * ((z + ga) ^ 2 + w ^ 2) = z ^ 3 + (Ga + 2 * ga) * z ^ 2 + (w ^ 2 + ga ^ 2 + 2 * ga * Ga) * z + Ga * (w ^ 2 + ga ^ 2) := by
  ring

end LatticeModeCoupledToConductionAnd
